import Mathlib

/-!
# Charge-state ratio of a donor in illuminated Mg-doped GaN

A donor in Mg-doped GaN exchanges electrons and holes with both bands while light creates electron-hole pairs across the gap. The bands are non-degenerate, and the light drives no optical transition at the donor. One transition is considered, between a charge state and the state with one electron more. In the steady state it carries no net flux, and rs is the density of the state with the extra electron divided by that of the other. The electron and hole densities are n and p; n1 and p1 are the values they would have in equilibrium with the Fermi level at the transition level. The coefficients for electron and hole capture are cn and cp. By detailed balance, the coefficients for electron emission to the conduction band and hole emission to the valence band are cn·n1 and cp·p1. The weight ws is cn·n1/(cn·n1 + cp·p).
-/

open Real

namespace ChargeStateRatioOfADonor

/-- The steady-state charge-state ratio rs is the weighted mean of n/n1, its value for balance with the conduction band alone, and p1/p, its value for balance with the valence band alone. The weights are ws and 1 − ws. -/
theorem charge_ratio_eq_weighted_mean (cn cp n p n1 p1 rs ws : ℝ) (hcn : 0 < cn) (hcp : 0 < cp) (hn : 0 < n) (hp : 0 < p)
    (hn1 : 0 < n1) (hp1 : 0 < p1) (ers : rs = (cn * n + cp * p1) / (cn * n1 + cp * p))
    (ews : ws = cn * n1 / (cn * n1 + cp * p)) :
    ws * n / n1 + (1 - ws) * p1 / p = rs := by
  subst ews ers
  field_simp
  ring

/-- The steady-state charge-state ratio rs equals p1/p, its value for balance with the valence band alone, times the factor 1 + ws·(n·p/(n1·p1) − 1). -/
theorem charge_ratio_eq_valence_band_ratio_mul_factor (cn cp n p n1 p1 rs ws : ℝ) (hcn : 0 < cn) (hcp : 0 < cp) (hn : 0 < n) (hp : 0 < p)
    (hn1 : 0 < n1) (hp1 : 0 < p1) (ers : rs = (cn * n + cp * p1) / (cn * n1 + cp * p))
    (ews : ws = cn * n1 / (cn * n1 + cp * p)) :
    p1 / p * (1 + ws * (n * p / (n1 * p1) - 1)) = rs := by
  subst ews ers
  field_simp
  ring

end ChargeStateRatioOfADonor
